import Mathlib

/-!
# Two identities for the squared level energy in the Weaire–Thorpe model

In the Weaire–Thorpe model, independent electrons move in a network of atoms, each bonded to four neighbours. Each atom has one s orbital of energy e_s and three p orbitals of energy e_p > e_s, all orthonormal. The only interatomic coupling is V₂ < 0, between the sp³ hybrids facing each other along a bond. Hybrids on one atom couple through V₁ = (e_s − e_p)/4.

In the theorems, a = |V₁| = (e_p − e_s)/4 and b = |V₂| are positive, and x stands for an eigenvalue of A/4, where A is the network's adjacency matrix. Each x with |x| < 1 gives a 2×2 block with levels ±R, measured from (e_s + e_p)/2, where R² = 4a² + b² + 4abx. The lower level has s weight f = [1 + (2a + bx)/R]/2. The two algebraic identities below serve to bound f from below when b < 2a.
-/

open Real

namespace TwoIdentitiesForTheSquaredLevel

/-- The squared level energy R² = 4a² + b² + 4abx exceeds (2a + bx)², the square of the numerator in the s weight formula, by the amount b²(1 − x²). -/
theorem level_energy_sq_sub_s_weight_numerator_sq (a b x : ℝ) (ha : 0 < a) (hb : 0 < b) :
    4 * a ^ 2 + b ^ 2 + 4 * a * b * x - (2 * a + b * x) ^ 2 = b ^ 2 * (1 - x ^ 2) := by
  ring

/-- The squared level energy R² = 4a² + b² + 4abx minus 4a²(1 − x²) equals the perfect square (b + 2ax)². -/
theorem level_energy_sq_sub_four_a_sq_term_is_square (a b x : ℝ) (ha : 0 < a) (hb : 0 < b) :
    4 * a ^ 2 + b ^ 2 + 4 * a * b * x - 4 * a ^ 2 * (1 - x ^ 2) = (b + 2 * a * x) ^ 2 := by
  ring

end TwoIdentitiesForTheSquaredLevel
